import Mathlib

/-!
# Gaussian countercharge decoupling: the width terms of the image energy

A spherical charge density of charge qq and second moment QQ = ∫ρr² d³r, confined within a radius below LL/2, is repeated on a simple cubic lattice of period LL in a neutralising background (Gaussian units). Its image energy, the periodic minus the isolated energy, is modelled by that of a Gaussian of charge qq and width sw, proportional to exp(−r²/sw²).

The following are taken as given. Besides the Madelung term common to both, the density's image energy contains 2π·qq·QQ/(3·LL³), and the Gaussian's contains the width term π·qq²·sw²/LL³ and an erfc tail from neighbouring Gaussians. The neutral remainder, density minus Gaussian, has second moment QQ − 3·qq·sw²/2 and contributes the remainder term, 2π·qq/(3·LL³) times this moment. The theorems are algebraic identities between these terms, stated for positive sw, qq, QQ and LL.
-/

open Real

namespace GaussianCounterchargeDecouplingTheWidthTerms

/-- The Gaussian's width term and the remainder term add up to the density's second-moment term 2π·qq·QQ/(3·LL³), which does not depend on the width sw. -/
theorem width_cancels_between_gaussian_and_remainder_terms (sw qq QQ LL : ℝ) (hsw : 0 < sw) (hqq : 0 < qq) (hQQ : 0 < QQ) (hLL : 0 < LL) :
    π * qq ^ 2 * sw ^ 2 / LL ^ 3 + 2 * π * qq * (QQ - 3 * qq * sw ^ 2 / 2) / (3 * LL ^ 3) = 2 * π * qq * QQ / (3 * LL ^ 3) := by
  ring

/-- The Gaussian's width term minus the density's second-moment term, which is the error in the image energy when the remainder term is left out, equals (π·qq²/LL³)·(sw² − 2·QQ/(3·qq)). -/
theorem error_from_omitting_remainder_term (sw qq QQ LL : ℝ) (hsw : 0 < sw) (hqq : 0 < qq) (hQQ : 0 < QQ) (hLL : 0 < LL) :
    π * qq ^ 2 * sw ^ 2 / LL ^ 3 - 2 * π * qq * QQ / (3 * LL ^ 3) = π * qq ^ 2 / LL ^ 3 * (sw ^ 2 - 2 * QQ / (3 * qq)) := by
  field_simp

end GaussianCounterchargeDecouplingTheWidthTerms
